import Mathlib

/-!
# Midband conductance and electrical quality factor of an interdigital transducer

An interdigital transducer with n finger pairs is modelled as a lossless piezoelectric bar carrying plane waves. The applied voltage sets a uniform field across each section, with alternating sign, and each section is half a wavelength long at the centre frequency fc. The bar has width wd, height hh, density rho, piezoelectric constant ep, permittivity ee at constant strain, and wave speed vv at constant electric field. Its mechanical impedance is rho·vv·wd·hh.

The electromechanical coupling K² is ep²/(ee·rho·vv²), and the static capacitance of one finger pair is ee·wd·vv/(fc·hh). In the second theorem these two quantities appear as kk (K² itself, not K) and cc. The total static capacitance is n·cc. The electrical quality factor is the susceptance of this capacitance at fc divided by the midband acoustic conductance, without source conductance.
-/

open Real

namespace MidbandConductanceAndElectricalQualityFactor

/-- The midband acoustic conductance, given as (4·n·ep·wd)² divided by twice the mechanical impedance of the bar, equals 8 times the product of the coupling K², the centre frequency, the capacitance per finger pair and n². -/
theorem midband_conductance_eq_coupling_form (n ep ee rho vv wd hh fc : ℝ) (hn : 0 < n) (hep : 0 < ep) (hee : 0 < ee) (hrho : 0 < rho)
    (hvv : 0 < vv) (hwd : 0 < wd) (hhh : 0 < hh) (hfc : 0 < fc) :
    (4 * n * ep * wd) ^ 2 / (2 * rho * vv * wd * hh) = 8 * (ep ^ 2 / (ee * rho * vv ^ 2)) * fc * (ee * wd * vv / (fc * hh)) * n ^ 2 := by
  field_simp
  ring

/-- With the midband conductance 8·kk·fc·cc·n², the electrical quality factor of the transducer equals π/(4·kk·n). -/
theorem electrical_quality_factor_eq_pi_div_four_coupling_mul_pairs (n kk fc cc : ℝ) (hn : 0 < n) (hkk : 0 < kk) (hfc : 0 < fc) (hcc : 0 < cc) :
    2 * π * fc * n * cc / (8 * kk * fc * cc * n ^ 2) = π / (4 * kk * n) := by
  field_simp
  ring

end MidbandConductanceAndElectricalQualityFactor
